import Mathlib

/-!
# Spin polarisation and asymmetry parameter in ns ionisation near equal p-wave amplitudes

Light ejects an electron from an unpolarised ns level into p₁/₂ and p₃/₂ waves. The premises are first-order electric dipole coupling, a central potential with spin–orbit coupling, and frozen orbitals for the other electrons. The two waves have real radial dipole integrals R₁ and R₃ and phase shifts δ₁ and δ₃. The real parameter t scales their differences: R₃/R₁ = 1 + t·h and δ₃ − δ₁ = t·g (in radians), with constants h > 0 and g > 0. At t = 0 the two amplitudes are equal. P is the spin polarisation, along the photon's angular momentum, of all electrons emitted under circular light. β is the asymmetry parameter for linear light, with angular distribution proportional to 1 + β P₂(cos θ), where P₂ is the Legendre polynomial and θ the angle between the light's polarisation and the electron's direction.
-/

open Real

namespace SpinPolarisationAndAsymmetryParameterIn

/-- The derivative of the spin polarisation P with respect to t, taken at t = 0, is 2h/3. -/
theorem deriv_spin_polarisation_at_equal_amplitudes (h g : ℝ) (hh : 0 < h) (hg : 0 < g) (hne : 3 * (1 + 2 * (1 + 0 * h) ^ 2) ≠ 0) :
    deriv (fun t ↦ ((5 * (1 + t * h) + 1) * t * h + 4 * (1 + t * h) * (1 - cos (t * g))) / (3 * (1 + 2 * (1 + t * h) ^ 2))) 0 = 2 * h / 3 := by
  have hder : HasDerivAt (fun t ↦ ((5 * (1 + t * h) + 1) * t * h + 4 * (1 + t * h) * (1 - cos (t * g))) / (3 * (1 + 2 * (1 + t * h) ^ 2))) _ 0 :=
    ((((((((hasDerivAt_id' _).mul_const h).const_add 1).const_mul 5).add_const 1).fun_mul (hasDerivAt_id' _)).mul_const h).fun_add (((((hasDerivAt_id' _).mul_const h).const_add 1).const_mul 4).fun_mul (((hasDerivAt_id' _).mul_const g).cos.const_sub 1))).fun_div (((((((hasDerivAt_id' _).mul_const h).const_add 1).fun_pow 2).const_mul 2).const_add 1).const_mul 3) (by positivity)
  rw [hder.deriv]
  simp
  ring

/-- The derivative of 2 − β with respect to t, taken at t = 0, is zero. -/
theorem deriv_two_sub_beta_at_equal_amplitudes_eq_zero (h g : ℝ) (hh : 0 < h) (hg : 0 < g) (hne : 1 + 2 * (1 + 0 * h) ^ 2 ≠ 0) :
    deriv (fun t ↦ 2 * ((t * h) ^ 2 + 2 * (1 + t * h) * (1 - cos (t * g))) / (1 + 2 * (1 + t * h) ^ 2)) 0 = 0 := by
  have hder : HasDerivAt (fun t ↦ 2 * ((t * h) ^ 2 + 2 * (1 + t * h) * (1 - cos (t * g))) / (1 + 2 * (1 + t * h) ^ 2)) _ 0 :=
    (((((hasDerivAt_id' _).mul_const h).fun_pow 2).fun_add (((((hasDerivAt_id' _).mul_const h).const_add 1).const_mul 2).fun_mul (((hasDerivAt_id' _).mul_const g).cos.const_sub 1))).const_mul 2).fun_div ((((((hasDerivAt_id' _).mul_const h).const_add 1).fun_pow 2).const_mul 2).const_add 1) (by positivity)
  rw [hder.deriv]
  norm_num

end SpinPolarisationAndAsymmetryParameterIn
